import Mathlib

/-!
# Error limits for the phonon energy of a polaron from ground-state energies

A carrier hops on a ring of three sites and couples to one vibration per site. The hopping or the phonon energy Ω is multiplied by 1 + s1 and by 1 − s1; the ground-state energies read are xp and xm, and x0 without a change. Each reading is off by at most r1. By the variational principle, the slope of the energy with respect to the scale factor, taken at factor 1, lies between (xp − x0 − 2·r1)/s1 and (x0 − xm + 2·r1)/s1.

For Ω, p1 is the central value of this slope and dp1 its largest error; n1 is the mean total phonon number and b1 its largest error. The Hellmann-Feynman relation gives Ω = p1/n1. The factor y scales both errors together, from 0 (no error) to 1 (full error).
-/

open Real

namespace ErrorLimitsForThePhononEnergy

/-- The midpoint of the two limits on the slope is the difference of the readings xp and xm divided by twice the relative step s1. -/
theorem slope_interval_centre (xp xm x0 r1 s1 : ℝ) (hr1 : 0 < r1) (hs1 : 0 < s1) :
    ((x0 - xm + 2 * r1) / s1 + (xp - x0 - 2 * r1) / s1) / 2 = (xp - xm) / (2 * s1) := by
  ring

/-- Half the distance between the two limits on the slope is (2·x0 − xp − xm + 4·r1)/(2·s1). -/
theorem slope_interval_half_width (xp xm x0 r1 s1 : ℝ) (hr1 : 0 < r1) (hs1 : 0 < s1) :
    ((x0 - xm + 2 * r1) / s1 - (xp - x0 - 2 * r1) / s1) / 2 = (2 * x0 - xp - xm + 4 * r1) / (2 * s1) := by
  ring

/-- The upper limit of the phonon energy, (p1 + y·dp1)/(n1 − y·b1), has at y = 0 a derivative with respect to y equal to p1/n1 times the sum of the relative errors dp1/p1 and b1/n1. -/
theorem deriv_phonon_energy_upper_limit (p1 dp1 n1 b1 : ℝ) (hp1 : 0 < p1) (hdp1 : 0 < dp1) (hn1 : 0 < n1) (hb1 : 0 < b1)
    (hne : n1 - 0 * b1 ≠ 0) :
    deriv (fun y ↦ (p1 + y * dp1) / (n1 - y * b1)) 0 = p1 / n1 * (dp1 / p1 + b1 / n1) := by
  have hder : HasDerivAt (fun y ↦ (p1 + y * dp1) / (n1 - y * b1)) _ 0 :=
    (((hasDerivAt_id' _).mul_const dp1).const_add p1).fun_div (((hasDerivAt_id' _).mul_const b1).const_sub n1) (by positivity)
  rw [hder.deriv]
  field_simp
  ring

end ErrorLimitsForThePhononEnergy
